import Mathlib

/-!
# Transconductance and reciprocal drain current of an FDSOI MOSFET with series resistance

An n-channel fully depleted silicon-on-insulator MOSFET carries a drift current at fixed small drain voltage V_d and fixed back-gate bias. Source and drain each add a constant resistance R/2. The mobility is uniform along the channel and equals μ₀/(1 + θ·x + t·x²), where x is the gate voltage minus V_t, and V_t is the constant threshold V_T0 plus V_d/2. The drain current is then B·x/(1 + p·x + t·x²).

Here B = β·V_d, with β = W·μ₀·C/L for channel width W, channel length L and oxide capacitance per area C. The linear coefficient is p = θ + β·R, and t is the quadratic mobility coefficient. The symbol gcur is the transconductance, the derivative of the drain current with respect to x, which at fixed V_d is also the derivative with respect to gate voltage.
-/

open Real

namespace TransconductanceAndReciprocalDrainCurrentOf

/-- For the drain current B·x/(1 + p·x + t·x²), the transconductance is B·(1 − t·x²)/(1 + p·x + t·x²)². -/
theorem transconductance_eq (x t p B gcur : ℝ) (hx : 0 < x) (ht : 0 < t) (hp : 0 < p) (hB : 0 < B)
    (egcur : gcur = deriv (fun x ↦ B * x / (1 + p * x + t * x ^ 2)) x) :
    gcur = B * (1 - t * x ^ 2) / (1 + p * x + t * x ^ 2) ^ 2 := by
  subst egcur
  have hder : HasDerivAt (fun x ↦ B * x / (1 + p * x + t * x ^ 2)) _ x :=
    ((hasDerivAt_id' _).const_mul B).fun_div ((((hasDerivAt_id' _).const_mul p).const_add 1).fun_add (((hasDerivAt_id' _).fun_pow 2).const_mul t)) (by positivity)
  rw [hder.deriv]
  ring

/-- The negative derivative of the reciprocal drain current with respect to x is (1/x² − t)/B, an expression that does not contain p. -/
theorem neg_deriv_reciprocal_current_eq (x t p B : ℝ) (hx : 0 < x) (ht : 0 < t) (hp : 0 < p) (hB : 0 < B) :
    -deriv (fun x ↦ 1 / (B * x / (1 + p * x + t * x ^ 2))) x = (1 / x ^ 2 - t) / B := by
  have hder : HasDerivAt (fun x ↦ 1 / (B * x / (1 + p * x + t * x ^ 2))) _ x :=
    (hasDerivAt_const _ 1).fun_div (((hasDerivAt_id' _).const_mul B).fun_div ((((hasDerivAt_id' _).const_mul p).const_add 1).fun_add (((hasDerivAt_id' _).fun_pow 2).const_mul t)) (by positivity)) (by positivity)
  rw [hder.deriv]
  field_simp
  ring

end TransconductanceAndReciprocalDrainCurrentOf
